import Mathlib

/-!
# Resist linewidth against focus: vertex of the parabola and error propagation

Resist linewidth is modelled as L = L* + S·u − K(v − v*)² + ε, with coded dose u, coded focus v = F/a (focus setting F, a = 20 nm) and independent errors ε of variance σ². At the reference dose, u = 0, the mean linewidth is written p0 + p2·v + p3·(v² − 5)/4. Here p0 is the intercept, p2 the coefficient of v, and p3 = −4K the coefficient of (v² − 5)/4. The vertex lies at v* = −2·p2/p3. For twelve wafers, one at each combination of u = −1, 0, 1 and v = −3, −1, 1, 3, the least-squares estimates of p2 and p3 are uncorrelated, with variances σ²/60 and σ²/12. The theorems take the coefficients to be positive; p3 > 0 corresponds to K < 0.
-/

open Real

namespace ResistLinewidthAgainstFocusVertexOf

/-- For positive p0, p2 and p3, the mean linewidth p0 + p2·v + p3·(v² − 5)/4 equals the vertex value p0 − 5·p3/4 − p2²/p3 plus (p3/4)·(v + 2·p2/p3)². -/
theorem linewidth_in_focus_vertex_form (v p0 p2 p3 : ℝ) (hp0 : 0 < p0) (hp2 : 0 < p2) (hp3 : 0 < p3) :
    p0 + p2 * v + p3 * (v ^ 2 - 5) / 4 = p0 - 5 * p3 / 4 - p2 ^ 2 / p3 + p3 / 4 * (v + 2 * p2 / p3) ^ 2 := by
  field_simp
  ring

/-- For positive p2 and p3, the squared partial derivatives of the vertex position v* = −2·p2/p3 with respect to p2 and p3, weighted by the variance factors 1/60 and 1/12 respectively, sum to (1/15 + (v*)²/12)/p3². -/
theorem vertex_focus_error_propagation_sum (p2 p3 : ℝ) (hp2 : 0 < p2) (hp3 : 0 < p3) :
    (deriv (fun p2 ↦ (-2) * p2 / p3) p2) ^ 2 / 60 + (deriv (fun p3 ↦ (-2) * p2 / p3) p3) ^ 2 / 12 = (1 / 15 + (2 * p2 / p3) ^ 2 / 12) / p3 ^ 2 := by
  have hder1 : HasDerivAt (fun p2 ↦ (-2) * p2 / p3) _ p2 :=
    ((hasDerivAt_id' _).const_mul (-2)).div_const p3
  have hder2 : HasDerivAt (fun p3 ↦ (-2) * p2 / p3) _ p3 :=
    (hasDerivAt_const _ ((-2) * p2)).fun_div (hasDerivAt_id' _) (by positivity)
  rw [hder1.deriv, hder2.deriv]
  ring

end ResistLinewidthAgainstFocusVertexOf
